import Mathlib

/-!
# Frequency and dielectric function in a polar crystal such as GaAs

A lossless polar crystal such as GaAs has the scalar relative dielectric function ε(ω) = ε_∞ (ω_LO² − ω²)/(ω_TO² − ω²), where ω is the angular frequency and ω_LO and ω_TO are the longitudinal and transverse optical phonon frequencies. Solved for the frequency, this relation reads ω² = ω_TO² (ε_st − ε)/(ε_∞ − ε), with the static value ε_st = ε(0) = ε_∞ ω_LO²/ω_TO².

In the theorems, ep is the value of ε at the frequency ω, A is ε_st, B is the high-frequency value ε_∞, and W is ω_TO², the square of the transverse frequency. Thus W * A / B is ω_LO², W * (A - ep) / (B - ep) is ω², and (A - ep) / (B - ep) is ω²/ω_TO².
-/

open Real

namespace FrequencyAndDielectricFunctionInA

/-- Inserting ω² = ω_TO² (ε_st − ε)/(ε_∞ − ε) into the dielectric function gives back the value ε, provided that ε ≠ ε_∞ and ω² ≠ ω_TO². -/
theorem dielectric_function_at_inverted_frequency (ep A B W : ℝ) (hA : 0 < A) (hB : 0 < B) (hW : 0 < W)
    (hne : W - W * (A - ep) / (B - ep) ≠ 0) (hne1 : B - ep ≠ 0) :
    B * (W * A / B - W * (A - ep) / (B - ep)) / (W - W * (A - ep) / (B - ep)) = ep := by
  grind

/-- Half the logarithmic derivative of ω²/ω_TO² with respect to ε is (ε_st − ε_∞)/(2(ε_st − ε)(ε_∞ − ε)), provided that ε differs from both ε_st and ε_∞. -/
theorem half_log_deriv_frequency_sq_wrt_dielectric_value (ep A B : ℝ) (hA : 0 < A) (hB : 0 < B) (hne : 2 * (A - ep) / (B - ep) ≠ 0)
    (hne1 : B - ep ≠ 0) (hne2 : 2 * (A - ep) * (B - ep) ≠ 0) :
    deriv (fun ep ↦ (A - ep) / (B - ep)) ep / (2 * (A - ep) / (B - ep)) = (A - B) / (2 * (A - ep) * (B - ep)) := by
  have hder : HasDerivAt (fun ep ↦ (A - ep) / (B - ep)) _ ep :=
    ((hasDerivAt_id' _).const_sub A).fun_div ((hasDerivAt_id' _).const_sub B) hne1
  rw [hder.deriv]
  field_simp
  ring

end FrequencyAndDielectricFunctionInA
